import Mathlib

/-!
# Line compound between two neighbours: tangent slopes and layer growth

A compound of A and B with a vanishing homogeneity range grows as a single layer between a B-poor and a B-rich neighbour, both of fixed composition. Local equilibrium holds at the interfaces, the molar volume per mole of atoms is the same constant in all phases, and the layer thickness is zero at time zero.

The mole fraction of B in the compound is n. It exceeds that of the B-poor neighbour by p and falls short of that of the B-rich neighbour by q. E1, E0 and E2 are the Gibbs energies per mole of atoms of the B-poor neighbour, the compound and the B-rich neighbour. The geometric factor gg stands for (p + q)/(p q). Di is the interdiffusion coefficient integrated over the mole fraction of B across the compound's homogeneity range, and tt is the time.
-/

open Real

namespace LineCompoundBetweenTwoNeighboursTangent

/-- The slope of the common tangent of compound and B-rich neighbour, minus that of compound and B-poor neighbour, equals the depth of the compound's Gibbs energy below the chord joining the neighbours, times (p + q)/(p q). -/
theorem tangent_slope_step_eq_chord_depth_mul_geometric_factor (p q E1 E0 E2 : ℝ) (hp : 0 < p) (hq : 0 < q) :
    (E2 - E0) / q - (E0 - E1) / p = ((q * E1 + p * E2) / (p + q) - E0) * (p + q) / (p * q) := by
  field_simp
  ring

/-- For a compound between the pure elements, the product of its two mole fractions and the geometric factor is 1. -/
theorem mole_fractions_mul_geometric_factor_eq_one_between_pure_elements (n : ℝ) (hn : 0 < n) (hne : (n - 0) * (1 - n) ≠ 0) :
    n * (1 - n) * ((1 - 0) / ((n - 0) * (1 - n))) = 1 := by
  grind

/-- For the layer thickness √(2 gg Di tt), the product of thickness and growth rate equals gg Di at every positive time. -/
theorem parabolic_thickness_mul_growth_rate (gg Di tt : ℝ) (hgg : 0 < gg) (hDi : 0 < Di) (htt : 0 < tt) :
    √(2 * gg * Di * tt) * deriv (fun tt ↦ √(2 * gg * Di * tt)) tt = gg * Di := by
  have hder : HasDerivAt (fun tt ↦ √(2 * gg * Di * tt)) _ tt :=
    ((hasDerivAt_id' _).const_mul (2 * gg * Di)).sqrt (by positivity)
  rw [hder.deriv]
  field_simp

end LineCompoundBetweenTwoNeighboursTangent
